import Mathlib

/-!
# Constant diffusion current through circles and spheres around an absorbing target

Independent point particles diffuse with a constant, isotropic diffusion coefficient Ds around a fixed, perfectly absorbing target of radius Rs, a disc in two dimensions or a sphere in three. The distance from the target's centre is r, and p(r) is the mean particle density divided by a reference density. By Fick's law, the inward current per unit reference density is 2π r Ds dp/dr through a circle of radius r, and 4π r² Ds dp/dr through a sphere of radius r. In a stationary state the same current crosses every radius; ks denotes this constant, the rate coefficient. The theorems check this property by differentiating two radial profiles with respect to r. In both, r, Rs, Ds and ks are positive real numbers, and log is the natural logarithm.
-/

open Real

namespace ConstantDiffusionCurrentThroughCirclesAnd

/-- In two dimensions, the profile p(r) = ks/(2π Ds) · log(r/Rs) carries the same inward current, 2π r Ds dp/dr = ks, through the circle of every radius r > 0. -/
theorem planar_log_profile_carries_constant_current (r Rs Ds ks : ℝ) (hr : 0 < r) (hRs : 0 < Rs) (hDs : 0 < Ds) (hks : 0 < ks) :
    2 * π * r * Ds * deriv (fun r ↦ ks / (2 * π * Ds) * log (r / Rs)) r = ks := by
  have hder : HasDerivAt (fun r ↦ ks / (2 * π * Ds) * log (r / Rs)) _ r :=
    (((hasDerivAt_id' _).div_const Rs).log (by positivity)).const_mul (ks / (2 * π * Ds))
  rw [hder.deriv]
  field_simp

/-- In three dimensions, the profile p(r) = ks/(4π Ds) · (1/Rs − 1/r) carries the same inward current, 4π r² Ds dp/dr = ks, through the sphere of every radius r > 0. -/
theorem spherical_profile_carries_constant_current (r Rs Ds ks : ℝ) (hr : 0 < r) (hRs : 0 < Rs) (hDs : 0 < Ds) (hks : 0 < ks) :
    4 * π * r ^ 2 * Ds * deriv (fun r ↦ ks / (4 * π * Ds) * (1 / Rs - 1 / r)) r = ks := by
  have hder : HasDerivAt (fun r ↦ ks / (4 * π * Ds) * (1 / Rs - 1 / r)) _ r :=
    (((hasDerivAt_const _ 1).fun_div (hasDerivAt_id' _) (by positivity)).const_sub (1 / Rs)).const_mul (ks / (4 * π * Ds))
  rw [hder.deriv]
  field_simp
  ring

end ConstantDiffusionCurrentThroughCirclesAnd
